import Mathlib

/-!
# Ga adatoms on an oxide mask stripe between GaAs openings

A long SiO₂ stripe of width W lies between two GaAs openings. Js is the number of Ga atoms per area and time that land on the oxide and become adatoms. These diffuse with coefficient D and desorb after a mean time ts; lam = √(D·ts) is their diffusion length. The openings capture every adatom that reaches them, and no islands form on the oxide. The steady number of adatoms per area is then n(x) = Js·ts·(1 − cosh(x/lam)/cosh(W/(2·lam))), where x is the signed position across the stripe, zero at its centre and positive to the right.

Selective growth requires n to stay below a nucleation threshold n_c. If n_c < Js·ts, this limits the stripe width to a value W_max, and u = W_max/(2·lam). It satisfies W_max² = (4·D·n_c/Js)·G(u) with G(u) = u²/(1 − 1/cosh u).
-/

open Real

namespace GaAdatomsOnAnOxideMask

/-- The adatom density n(x) is zero at the right edge of the stripe, x = W/2. The equation is written with 1 added to both sides. -/
theorem adatom_density_zero_at_right_edge (W lam Js ts : ℝ) (hW : 0 < W) (hlam : 0 < lam) (hJs : 0 < Js) (hts : 0 < ts) :
    Js * ts * (1 - cosh (W / 2 / lam) / cosh (W / (2 * lam))) + 1 = 1 := by
  field_simp
  ring

/-- The adatom density n(x) is zero at the left edge of the stripe, x = −W/2. The equation is written with 1 added to both sides. -/
theorem adatom_density_zero_at_left_edge (W lam Js ts : ℝ) (hW : 0 < W) (hlam : 0 < lam) (hJs : 0 < Js) (hts : 0 < ts) :
    Js * ts * (1 - cosh ((-W) / 2 / lam) / cosh (W / (2 * lam))) + 1 = 1 := by
  simp only [Real.sinh_eq, Real.cosh_eq, Real.tanh_eq_sinh_div_cosh]
  field_simp
  ring

/-- At the centre of the stripe, x = 0, the adatom density is Js·ts·(1 − 1/cosh(W/(2·lam))). -/
theorem adatom_density_at_stripe_centre (W lam Js ts : ℝ) (hW : 0 < W) (hlam : 0 < lam) (hJs : 0 < Js) (hts : 0 < ts) :
    Js * ts * (1 - cosh (0 / lam) / cosh (W / (2 * lam))) = Js * ts * (1 - 1 / cosh (W / (2 * lam))) := by
  norm_num

/-- For u > 0, the derivative of the factor G(u) = u²/(1 − 1/cosh u) with respect to u is u·cosh u·(2(cosh u − 1) − u·tanh u)/(cosh u − 1)². -/
theorem deriv_of_width_limit_factor (u : ℝ) (hu : 0 < u) (hne : 1 - 1 / cosh u ≠ 0) (hne1 : (cosh u - 1) ^ 2 ≠ 0) :
    deriv (fun u ↦ u ^ 2 / (1 - 1 / cosh u)) u = u * cosh u * (2 * (cosh u - 1) - u * tanh u) / (cosh u - 1) ^ 2 := by
  have hder : HasDerivAt (fun u ↦ u ^ 2 / (1 - 1 / cosh u)) _ u :=
    ((hasDerivAt_id' _).fun_pow 2).fun_div (((hasDerivAt_const _ 1).fun_div (hasDerivAt_id' _).cosh (by positivity)).const_sub 1) hne
  rw [hder.deriv]
  simp only [Real.sinh_eq, Real.cosh_eq, Real.tanh_eq_sinh_div_cosh]
  field_simp
  ring

end GaAdatomsOnAnOxideMask
